import Mathlib

/-!
# Nickel flux through a liquid column to a growing wire

A nickel wire grows at the end of a liquid column of constant length H, fed from a nozzle. Solvent evaporates only at the growth front, and nickel ions move by flow and diffusion alone. The column has a uniform cross-section and is in steady state. Fluxes and the flow speed u are measured in the frame of the front, positive towards the wire.

z is the distance from the nozzle, D the diffusion coefficient of the ions and c their concentration at the nozzle. For a concentration w at the front, Cw is the concentration at z and Nw the molar nickel flux (per area). For zero concentration at the front, these are Cz and Nf. x stands for the Péclet number uH/D, and x/(1 − e⁻ˣ) is the flux Nf divided by its zero-flow value Dc/H.
-/

open Real

namespace NickelFluxThroughALiquidColumn

/-- For a front concentration w, the concentration profile Cw satisfies the flux equation: the flow term u·Cw minus D times the concentration gradient equals the flux Nw, which is independent of z. -/
theorem profile_with_front_concentration_satisfies_flux_equation (z u D H c w Nw Cw : ℝ) (hz : 0 < z) (hu : 0 < u) (hD : 0 < D) (hH : 0 < H) (hc : 0 < c)
    (hw : 0 < w) (hne : 1 - exp ((-u) * H / D) ≠ 0)
    (eNw : Nw = u * (c - w * exp ((-u) * H / D)) / (1 - exp ((-u) * H / D)))
    (eCw : Cw = Nw / u + (c - Nw / u) * exp (u * z / D)) :
    u * Cw - D * deriv (fun z ↦ u * (c - w * exp ((-u) * H / D)) / (1 - exp ((-u) * H / D)) / u + (c - u * (c - w * exp ((-u) * H / D)) / (1 - exp ((-u) * H / D)) / u) * exp (u * z / D)) z = Nw := by
  subst eCw eNw
  have hder : HasDerivAt (fun z ↦ u * (c - w * exp ((-u) * H / D)) / (1 - exp ((-u) * H / D)) / u + (c - u * (c - w * exp ((-u) * H / D)) / (1 - exp ((-u) * H / D)) / u) * exp (u * z / D)) _ z :=
    ((((hasDerivAt_id' _).const_mul u).div_const D).exp.const_mul (c - u * (c - w * exp ((-u) * H / D)) / (1 - exp ((-u) * H / D)) / u)).const_add (u * (c - w * exp ((-u) * H / D)) / (1 - exp ((-u) * H / D)) / u)
  rw [hder.deriv]
  field_simp
  ring

/-- For zero concentration at the front, the flow term u·Cz minus D times the gradient of the profile equals the flux Nf, which is independent of z. -/
theorem profile_with_depleted_front_satisfies_flux_equation (z u D H c Cz Nf : ℝ) (hz : 0 < z) (hu : 0 < u) (hD : 0 < D) (hH : 0 < H) (hc : 0 < c)
    (hne : 1 - exp ((-u) * H / D) ≠ 0)
    (eCz : Cz = c * (1 - exp ((-u) * (H - z) / D)) / (1 - exp ((-u) * H / D)))
    (eNf : Nf = u * c / (1 - exp ((-u) * H / D))) :
    u * Cz - D * deriv (fun z ↦ c * (1 - exp ((-u) * (H - z) / D)) / (1 - exp ((-u) * H / D))) z = Nf := by
  subst eNf eCz
  have hder : HasDerivAt (fun z ↦ c * (1 - exp ((-u) * (H - z) / D)) / (1 - exp ((-u) * H / D))) _ z :=
    ((((((hasDerivAt_id' _).const_sub H).const_mul (-u)).div_const D).exp.const_sub 1).const_mul c).div_const (1 - exp ((-u) * H / D))
  rw [hder.deriv]
  field_simp
  ring

/-- At the nozzle, z = 0, the profile for a depleted front takes the inlet concentration c. -/
theorem depleted_front_profile_at_nozzle_eq_inlet_concentration (u D H c : ℝ) (hu : 0 < u) (hD : 0 < D) (hH : 0 < H) (hc : 0 < c)
    (hne : 1 - exp ((-u) * H / D) ≠ 0) :
    c * (1 - exp ((-u) * (H - 0) / D)) / (1 - exp ((-u) * H / D)) = c := by
  grind

/-- At the growth front, z = H, the profile for a depleted front is zero. -/
theorem depleted_front_profile_at_front_eq_zero (u D H c : ℝ) (hu : 0 < u) (hD : 0 < D) (hH : 0 < H) (hc : 0 < c)
    (hne : 1 - exp ((-u) * H / D) ≠ 0) :
    c * (1 - exp ((-u) * (H - H) / D)) / (1 - exp ((-u) * H / D)) = 0 := by
  norm_num

/-- The derivative of ln(x/(1 − e⁻ˣ)) with respect to x, multiplied by x, equals 1 − x/(eˣ − 1). This is the logarithmic sensitivity of the scaled flux to the Péclet number. -/
theorem log_sensitivity_of_scaled_flux_to_peclet_number (x : ℝ) (hx : 0 < x) (hne : 1 - exp (-x) ≠ 0) (hne1 : exp x - 1 ≠ 0) :
    x * deriv (fun x ↦ log (x / (1 - exp (-x)))) x = 1 - x / (exp x - 1) := by
  have hder : HasDerivAt (fun x ↦ log (x / (1 - exp (-x)))) _ x :=
    ((hasDerivAt_id' _).fun_div ((hasDerivAt_id' _).fun_neg.exp.const_sub 1) hne).log (by positivity)
  rw [hder.deriv]
  simp only [Real.exp_add, Real.exp_sub, Real.exp_neg]
  field_simp

end NickelFluxThroughALiquidColumn
